import Mathlib

/-!
# Galilean boosts and the Bogoliubov spectrum in a moving Bose fluid

Identical spinless bosons of mass ms form a Galilean-invariant fluid. Its moving ensemble is weighted by exp(−βK), with K = H − v·P − μN, inverse temperature β, energy H, total momentum P and particle number N. The chemical potential μ is mus. For motion along one axis, vv is the ensemble velocity v, pp is a particle's momentum, and uu is a boost velocity, which shifts pp to pp + ms·uu. For a fluid with a condensate, uu is chosen as the condensate velocity.

In the Bogoliubov model of a dilute gas with contact interaction strength g and number density n, an excitation has squared energy t(t + 2gn), where t = pp²/(2·ms) and pp is now the magnitude of its momentum. The sound speed cc satisfies gn = ms·cc². All variables in the theorems are positive real numbers.
-/

open Real

namespace GalileanBoostsAndTheBogoliubovSpectrum

/-- For one particle moving along one axis, replacing pp by pp + ms·uu in pp²/(2·ms) − vv·pp − mus gives the same expression with the ensemble velocity vv − uu and the chemical potential mus + ms·uu·vv − ms·uu²/2. -/
theorem boost_shifts_ensemble_velocity_and_chemical_potential (pp ms uu vv mus : ℝ) (hpp : 0 < pp) (hms : 0 < ms) (huu : 0 < uu) (hvv : 0 < vv)
    (hmus : 0 < mus) :
    (pp + ms * uu) ^ 2 / (2 * ms) - vv * (pp + ms * uu) - mus = pp ^ 2 / (2 * ms) - (vv - uu) * pp - (mus + ms * uu * vv - ms * uu ^ 2 / 2) := by
  field_simp
  ring

/-- For collinear condensate velocity uu and ensemble velocity vv, the term uu²/2 − vv·uu that the condensate's motion contributes to H − v·P per unit mass equals (w² − vv²)/2, where w = vv − uu is the relative velocity. -/
theorem condensate_term_via_relative_velocity (uu vv : ℝ) (huu : 0 < uu) (hvv : 0 < vv) :
    uu ^ 2 / 2 - vv * uu = ((vv - uu) ^ 2 - vv ^ 2) / 2 := by
  ring

/-- The squared Bogoliubov energy t(t + 2·ms·cc²), with t = pp²/(2·ms), equals the squared phonon energy cc²·pp² times the factor 1 + pp²/(4·ms²·cc²). -/
theorem bogoliubov_energy_squared_via_sound_speed (pp ms cc : ℝ) (hpp : 0 < pp) (hms : 0 < ms) (hcc : 0 < cc) :
    pp ^ 2 / (2 * ms) * (pp ^ 2 / (2 * ms) + 2 * ms * cc ^ 2) = cc ^ 2 * pp ^ 2 * (1 + pp ^ 2 / (4 * ms ^ 2 * cc ^ 2)) := by
  field_simp
  ring

end GalileanBoostsAndTheBogoliubovSpectrum
